import Mathlib

/-!
# Capillary bending of resist lines with every second space wet

A grating of long, identical, rectangular resist lines dries with every second space full of rinse liquid up to the line tips and the others dry. The lines are clamped at the substrate and bend elastically with small slopes. The contact angle is zero, and the only load is the uniform suction 2·gs/g, where gs is the surface tension and g the gap between the tips across a wet space.

H is the line height, W the line width and S the width of a space between upright lines. Es is Young's modulus divided by 1 − ν², with ν Poisson's ratio. Each tip deflects by d towards the wet space, so g = S − 2d. The fraction of the pitch taken up by a line is w = W/(W + S). At fixed pitch, Es and gs, the fourth power of the critical height for collapse is proportional to w³(1 − w)².
-/

open Real

namespace CapillaryBendingOfResistLinesWith

/-- The tip deflection of a line under uniform load, load·H⁴/(8·stiffness), equals 3·gs·H⁴/(Es·W³·g) when the load is the suction 2·gs/g and the bending stiffness per unit length is Es·W³/12. -/
theorem tip_deflection_under_capillary_suction (H W g gs Es : ℝ) (hH : 0 < H) (hW : 0 < W) (hg : 0 < g) (hgs : 0 < gs) (hEs : 0 < Es) :
    2 * gs / g * H ^ 4 / (8 * (Es * W ^ 3 / 12)) = 3 * gs * H ^ 4 / (Es * W ^ 3 * g) := by
  ring

/-- The product of the tip deflection d and the remaining gap S − 2d equals S²/8 minus twice the square of d − S/4. -/
theorem deflection_times_gap_complete_square (S d : ℝ) (hS : 0 < S) (hd : 0 < d) :
    d * (S - 2 * d) = S ^ 2 / 8 - 2 * (d - S / 4) ^ 2 := by
  ring

/-- The derivative of w³(1 − w)², the width factor in the fourth power of the critical height, with respect to the line fraction w is w²(1 − w)(3 − 5w). -/
theorem deriv_width_factor_of_critical_height (w : ℝ) (hw : 0 < w) :
    deriv (fun w ↦ w ^ 3 * (1 - w) ^ 2) w = w ^ 2 * (1 - w) * (3 - 5 * w) := by
  have hder : HasDerivAt (fun w ↦ w ^ 3 * (1 - w) ^ 2) _ w :=
    ((hasDerivAt_id' _).fun_pow 3).fun_mul (((hasDerivAt_id' _).const_sub 1).fun_pow 2)
  rw [hder.deriv]
  ring

end CapillaryBendingOfResistLinesWith
